import Mathlib

/-!
# Anisotropic scaling in a layered superconductor: warming and a misaligned rotation axis

A layered superconductor has anisotropy g = √(M/m), with masses m in the layers and M across them; ep = 1/g. Rescaling to an isotropic system multiplies in-plane field components by ep. A uniform field of magnitude bs, at angle th to the c axis, acquires magnitude etg·bs, with etg = √(cos²th + sin²th/g²).

Assume thermally activated vortex motion at temperature Ts below the critical temperature Tk: the resistivity is ρ = ρ₀·exp(−us), with ρ₀ constant and us = uu(1 − Ts/Tk)/(g·Ts·√(etg·bs)). Here uu = U₀√B₀/k_B, where U₀ is the isotropic barrier scale at reference field B₀.

If the rotation axis is tipped out of the layers by the angle al, the field direction at rotation angle ph is (sin ph, cos ph·sin al, cos ph·cos al), the last component along c. Finally, ea = √(cos²al + ep²·sin²al).
-/

open Real

namespace AnisotropicScalingInALayeredSuperconductor

/-- For positive parameters and Ts ≠ Tk, the derivative of ln(ρ/ρ₀) = −us with respect to the temperature Ts, at fixed field, angle and anisotropy, equals us·(1/Ts + 1/(Tk − Ts)). -/
theorem temperature_derivative_of_log_activated_resistivity (g th uu Ts Tk bs etg us : ℝ) (hg : 0 < g) (hth : 0 < th) (huu : 0 < uu) (hTs : 0 < Ts)
    (hTk : 0 < Tk) (hbs : 0 < bs) (hne : g * Ts * √(etg * bs) ≠ 0)
    (hne1 : g * Ts * √(√((cos th) ^ 2 + (1 / g) ^ 2 * (sin th) ^ 2) * bs) ≠ 0)
    (hne2 : Tk - Ts ≠ 0) (eetg : etg = √((cos th) ^ 2 + (1 / g) ^ 2 * (sin th) ^ 2))
    (eus : us = uu * (1 - Ts / Tk) / (g * Ts * √(etg * bs))) :
    deriv (fun Ts ↦ -(uu * (1 - Ts / Tk) / (g * Ts * √(√((cos th) ^ 2 + (1 / g) ^ 2 * (sin th) ^ 2) * bs)))) Ts = us * (1 / Ts + 1 / (Tk - Ts)) := by
  subst eus eetg
  have hder : HasDerivAt (fun Ts ↦ -(uu * (1 - Ts / Tk) / (g * Ts * √(√((cos th) ^ 2 + (1 / g) ^ 2 * (sin th) ^ 2) * bs)))) _ Ts :=
    (((((hasDerivAt_id' _).div_const Tk).const_sub 1).const_mul uu).fun_div (((hasDerivAt_id' _).const_mul g).mul_const (√(√((cos th) ^ 2 + (1 / g) ^ 2 * (sin th) ^ 2) * bs))) hne1).fun_neg
  rw [hder.deriv]
  field_simp
  ring

/-- With a misaligned rotation axis and positive ep, ph and al, the squared ratio of the scaled field to the applied field equals ea²·(cos²ph + sin²ph/(ea/ep)²). This is the aligned form, up to the factor ea², with the apparent anisotropy ea/ep in place of 1/ep. -/
theorem misaligned_scaled_field_squared_with_apparent_anisotropy (ep ph al ea : ℝ) (hep : 0 < ep) (hph : 0 < ph) (hal : 0 < al) (hne : (ea / ep) ^ 2 ≠ 0)
    (eea : ea = √((cos al) ^ 2 + ep ^ 2 * (sin al) ^ 2)) :
    (ep * sin ph) ^ 2 + (ep * cos ph * sin al) ^ 2 + (cos ph * cos al) ^ 2 = ea ^ 2 * ((cos ph) ^ 2 + (sin ph) ^ 2 / (ea / ep) ^ 2) := by
  subst eea
  grind

end AnisotropicScalingInALayeredSuperconductor
